import Mathlib

/-!
# Oxide skin growth and removal in the polishing of silicon nitride

A flat silicon nitride film is polished in a water-based slurry. Water converts the nitride to a SiO₂ skin of thickness y, and polishing removes a thickness r of skin per time. Water crosses the skin by steady diffusion with constant diffusivity D, from the concentration C0 at the outer face to Ci at the inner face, where it is consumed at the rate k·Ci per area. Each silicon atom of the skin takes two water molecules, and conversion loses no silicon. The numbers of silicon atoms per volume are nO in the skin and nN in the nitride, so one volume of nitride gives nN/nO volumes of oxide. The skin thickness formed per time is B/(A + 2y), with A = 2D/k and B = D·C0/nO.
-/

open Real

namespace OxideSkinGrowthAndRemovalIn

/-- With the inner-face water concentration Ci = C0/(1 + k·y/D), the diffusive flux through a skin of thickness y equals the rate per area at which water is consumed at the inner face. -/
theorem diffusive_flux_eq_reaction_rate (y D k C0 Ci : ℝ) (hy : 0 < y) (hD : 0 < D) (hk : 0 < k) (hC0 : 0 < C0)
    (eCi : Ci = C0 / (1 + k * y / D)) :
    D * (C0 - Ci) / y = k * Ci := by
  subst eCi
  field_simp
  ring

/-- For this inner-face concentration, the growth rate k·Ci/(2·nO) of the skin equals B/(A + 2y) with A = 2D/k and B = D·C0/nO. -/
theorem skin_growth_rate_eq_linear_parabolic_form (y D k C0 nO Ci : ℝ) (hy : 0 < y) (hD : 0 < D) (hk : 0 < k) (hC0 : 0 < C0) (hnO : 0 < nO)
    (eCi : Ci = C0 / (1 + k * y / D)) :
    k * Ci / (2 * nO) = D * C0 / nO / (2 * D / k + 2 * y) := by
  subst eCi
  field_simp

/-- At the skin thickness (B/r − A)/2, the growth rate equals the removal rate r. -/
theorem growth_eq_removal_at_steady_thickness (A B r : ℝ) (hA : 0 < A) (hB : 0 < B) (hr : 0 < r) (hne : A + 2 * ((B / r - A) / 2) ≠ 0) :
    B / (A + 2 * ((B / r - A) / 2)) = r := by
  grind

/-- The derivative of the growth rate B/(A + 2y) with respect to the skin thickness y, taken at y = (B/r − A)/2, is −2r²/B. -/
theorem deriv_growth_rate_at_steady_thickness (A B r : ℝ) (hA : 0 < A) (hB : 0 < B) (hr : 0 < r) (hne : A + 2 * ((B / r - A) / 2) ≠ 0) :
    deriv (fun y ↦ B / (A + 2 * y)) ((B / r - A) / 2) = (-2) * r ^ 2 / B := by
  have hder : HasDerivAt (fun y ↦ B / (A + 2 * y)) _ ((B / r - A) / 2) :=
    (hasDerivAt_const _ B).fun_div (((hasDerivAt_id' _).const_mul 2).const_add A) (by positivity)
  rw [hder.deriv]
  grind

/-- The growth rate B/A of oxide on the bare surface, divided by the volume ratio nN/nO, gives the nitride recession speed k·C0/(2·nN). -/
theorem bare_surface_nitride_recession_speed (D k C0 nO nN : ℝ) (hD : 0 < D) (hk : 0 < k) (hC0 : 0 < C0) (hnO : 0 < nO) (hnN : 0 < nN) :
    D * C0 / nO / (2 * D / k * (nN / nO)) = k * C0 / (2 * nN) := by
  field_simp

end OxideSkinGrowthAndRemovalIn
